import Mathlib

/-!
# Noise margin of a finite-gain piecewise-linear inverter

An inverter draws no input current. Its continuous transfer curve f equals V_DD at low input, falls linearly through (b, b), and is 0 at high input. Here b = V_DD/2 is the midpoint voltage and a > 1 is the gain magnitude (the slope is −a). Voltages are measured from b, so the curve's corners lie at inputs ±b/a. The noise margin is M = b(1 − 1/a).

The curves y = f(x) and x = f(y) enclose two lobes. The side s of an axis-parallel square inside the upper left lobe obeys (a + 1)s ≤ (a − 1/a)b. The square with opposite corners (−b, b/a) and (−b/a, b) fits inside it.

In two cross-coupled inverters, series disturbances n raise the low input and lower the high one. For 0 ≤ n ≤ M, the raised input is n − b in the stored state and −n/(a − 1) in the middle (saddle) state.
-/

open Real

namespace NoiseMarginOfAFiniteGain

/-- The upper bound (a − 1/a)b/(a + 1) on the side of a square inside the lobe equals the margin M = b(1 − 1/a). -/
theorem square_side_bound_eq_margin (a b : ℝ) (ha : 0 < a) (hb : 0 < b) :
    (a - 1 / a) * b / (a + 1) = b * (1 - 1 / a) := by
  field_simp
  ring

/-- Adding M to the square's left edge −b gives its right edge −b/a, so its width is M. -/
theorem square_left_edge_add_margin_eq_right_edge (a b : ℝ) (ha : 0 < a) (hb : 0 < b) :
    (-b) + b * (1 - 1 / a) = (-b) / a := by
  ring

/-- Adding M to the square's bottom edge b/a gives its top edge b, so its height is M. -/
theorem square_bottom_edge_add_margin_eq_top_edge (a b : ℝ) (ha : 0 < a) (hb : 0 < b) :
    b / a + b * (1 - 1 / a) = b := by
  ring

/-- At the disturbance n = M, the stored-state input n − b equals −b/a, the input at the low-input corner of the transfer curve. -/
theorem stored_state_at_margin_eq_corner (a b : ℝ) (ha : 0 < a) (hb : 0 < b) :
    b * (1 - 1 / a) - b = (-b) / a := by
  ring

/-- At the disturbance n = M and for a ≠ 1, the middle-state input −n/(a − 1) equals the same corner input −b/a. -/
theorem middle_state_at_margin_eq_corner (a b : ℝ) (ha : 0 < a) (hb : 0 < b) (hne : a - 1 ≠ 0) :
    (-(b * (1 - 1 / a))) / (a - 1) = (-b) / a := by
  field_simp

end NoiseMarginOfAFiniteGain
